import Mathlib

/-!
# Closing temperature of the stability window of a ditelluride MTe₂

Pure, immiscible solid M, solid MTe₂ and liquid Te equilibrate with ideal tellurium vapour of chemical potential u per mole of atoms. gM, gD, gL, gv are molar Gibbs energies of M, MTe₂, liquid Te and an intermediate telluride with nu Te per M. Of Ns moles of metal, xs are bound in MTe₂; ys counts moles of liquid; ds moles of MTe₂ decompose.

MTe₂ = M + 2 Te(l) has Gibbs energy ΔG = gM + 2gL − gD, constant enthalpy Hs, entropy Ss and volume change Vs (neglected unless shown). Ts is temperature, Rg the gas constant, Ps total pressure, pr standard pressure. MTe₂ is stable at Te₂ pressures p between decomposition (p_dec) and saturation (p_sat), where Rg·Ts·ln(p_sat/p_dec) = ΔG; rr is a prescribed ratio p_sat/p_dec. 2 Te(l) = Te₂(g) has constant standard enthalpy Hv and entropy ΔSv; ss = ΔSv − Rg·ln(p/pr).
-/

open Real

namespace ClosingTemperatureOfTheStabilityWindow

/-- The potential Ω, the Gibbs energy of the condensed phases minus u times their tellurium content 2xs + ys, equals Ns·gM + 2xs·(μ_dec − u) + ys·(μ_sat − u), where μ_dec = (gD − gM)/2 and μ_sat = gL. -/
theorem grand_potential_linear_in_compound_and_liquid (gM gD gL u xs ys Ns : ℝ) (hxs : 0 < xs) (hys : 0 < ys) (hNs : 0 < Ns) :
    (Ns - xs) * gM + xs * gD + ys * gL - u * (2 * xs + ys) = Ns * gM + 2 * xs * ((gD - gM) / 2 - u) + ys * (gL - u) := by
  ring

/-- The logarithmic width of the pressure window, (Hs − Ts·Ss)/(Rg·Ts), equals (Hs/Rg)·(1/Ts − 1/T_c), where T_c = Hs/Ss is the closing temperature. -/
theorem log_window_width_in_terms_of_closing_temperature (Rg Ts Hs Ss : ℝ) (hRg : 0 < Rg) (hTs : 0 < Ts) (hHs : 0 < Hs) (hSs : 0 < Ss) :
    (Hs - Ts * Ss) / (Rg * Ts) = Hs / Rg * (1 / Ts - 1 / (Hs / Ss)) := by
  field_simp

/-- The temperature derivative of the logarithmic width (Hs − Ts·Ss)/(Rg·Ts) is −Hs/(Rg·Ts²). -/
theorem temperature_derivative_of_log_window_width (Rg Ts Hs Ss : ℝ) (hRg : 0 < Rg) (hTs : 0 < Ts) (hHs : 0 < Hs) (hSs : 0 < Ss) :
    deriv (fun Ts ↦ (Hs - Ts * Ss) / (Rg * Ts)) Ts = (-Hs) / (Rg * Ts ^ 2) := by
  have hder : HasDerivAt (fun Ts ↦ (Hs - Ts * Ss) / (Rg * Ts)) _ Ts :=
    (((hasDerivAt_id' _).mul_const Ss).const_sub Hs).fun_div ((hasDerivAt_id' _).const_mul Rg) (by positivity)
  rw [hder.deriv]
  field_simp
  ring

/-- At the temperature Hs/(Ss + Rg·ln rr), with nonzero denominator, the logarithmic width of the pressure window equals ln rr. -/
theorem log_window_width_at_temperature_of_prescribed_ratio (Rg Hs Ss rr : ℝ) (hRg : 0 < Rg) (hHs : 0 < Hs) (hSs : 0 < Ss) (hrr : 0 < rr)
    (hne : Rg * (Hs / (Ss + Rg * log rr)) ≠ 0) (hne1 : Ss + Rg * log rr ≠ 0) :
    (Hs - Hs / (Ss + Rg * log rr) * Ss) / (Rg * (Hs / (Ss + Rg * log rr))) = log rr := by
  field_simp
  ring

/-- When ds moles of MTe₂ decompose into metal and 2ds moles of liquid, the derivative of Ω with respect to ds is the reaction Gibbs energy gM + 2gL − gD, whatever the tellurium potential u. -/
theorem decomposition_slope_independent_of_tellurium_potential (gM gD gL u xs ys Ns ds : ℝ) (hxs : 0 < xs) (hys : 0 < ys) (hNs : 0 < Ns) (hds : 0 < ds) :
    deriv (fun ds ↦ Ns * gM + 2 * (xs - ds) * ((gD - gM) / 2 - u) + (ys + 2 * ds) * (gL - u)) ds = gM + 2 * gL - gD := by
  have hder : HasDerivAt (fun ds ↦ Ns * gM + 2 * (xs - ds) * ((gD - gM) / 2 - u) + (ys + 2 * ds) * (gL - u)) _ ds :=
    (((((hasDerivAt_id' _).const_sub xs).const_mul 2).mul_const ((gD - gM) / 2 - u)).const_add (Ns * gM)).fun_add ((((hasDerivAt_id' _).const_mul 2).const_add ys).mul_const (gL - u))
  rw [hder.deriv]
  ring

/-- At a fixed Te₂ pressure with ss > 0, the decomposition temperature (Hv + Hs)/(ss + Ss) is the weighted mean of the saturation temperature Hv/ss and the closing temperature Hs/Ss, with weights w = ss/(ss + Ss) and 1 − w. -/
theorem decomposition_temperature_is_weighted_mean (Hs Ss Hv ss : ℝ) (hHs : 0 < Hs) (hSs : 0 < Ss) (hHv : 0 < Hv) (hss : 0 < ss) :
    (Hv + Hs) / (ss + Ss) = ss / (ss + Ss) * (Hv / ss) + (1 - ss / (ss + Ss)) * (Hs / Ss) := by
  field_simp
  ring

/-- The tellurium potential (gD − gv)/(2 − nu) at which MTe₂ coexists with the intermediate telluride, minus the potential (gD − gM)/2 at which it coexists with the metal, equals Γ/(2 − nu). Here Γ = (1 − nu/2)·gM + (nu/2)·gD − gv is the Gibbs energy of splitting the intermediate telluride into M and MTe₂. -/
theorem coexistence_potential_shift_by_intermediate_telluride (gM gD gv nu : ℝ) (hnu : 0 < nu) (hne : 2 - nu ≠ 0) :
    (gD - gv) / (2 - nu) - (gD - gM) / 2 = ((1 - nu / 2) * gM + nu / 2 * gD - gv) / (2 - nu) := by
  field_simp
  ring

/-- Twice the difference between the saturation potential gL and the potential at which MTe₂ coexists with the intermediate telluride equals ΔG − 2Γ/(2 − nu), where Γ = (1 − nu/2)·gM + (nu/2)·gD − gv. -/
theorem window_width_with_intermediate_telluride (gM gD gL gv nu : ℝ) (hnu : 0 < nu) (hne : 2 - nu ≠ 0) :
    2 * (gL - (gD - gv) / (2 - nu)) = gM + 2 * gL - gD - 2 * ((1 - nu / 2) * gM + nu / 2 * gD - gv) / (2 - nu) := by
  field_simp
  ring

/-- For ΔG = Hs − Ts·Ss + Vs·(Ps − pr), with Hs and Ss taken at standard pressure, the quotient −(∂ΔG/∂Ps)/(∂ΔG/∂Ts), which is the slope of the closing temperature against total pressure, equals Vs/Ss. -/
theorem pressure_slope_of_closing_temperature (Ts Hs Ss Ps Vs pr : ℝ) (hTs : 0 < Ts) (hHs : 0 < Hs) (hSs : 0 < Ss) (hPs : 0 < Ps)
    (hVs : 0 < Vs) (hpr : 0 < pr)
    (hne : deriv (fun Ts ↦ Hs - Ts * Ss + Vs * (Ps - pr)) Ts ≠ 0) :
    (-deriv (fun Ps ↦ Hs - Ts * Ss + Vs * (Ps - pr)) Ps) / deriv (fun Ts ↦ Hs - Ts * Ss + Vs * (Ps - pr)) Ts = Vs / Ss := by
  have hder1 : HasDerivAt (fun Ps ↦ Hs - Ts * Ss + Vs * (Ps - pr)) _ Ps :=
    (((hasDerivAt_id' _).sub_const pr).const_mul Vs).const_add (Hs - Ts * Ss)
  have hder2 : HasDerivAt (fun Ts ↦ Hs - Ts * Ss + Vs * (Ps - pr)) _ Ts :=
    (((hasDerivAt_id' _).mul_const Ss).const_sub Hs).add_const (Vs * (Ps - pr))
  rw [hder1.deriv, hder2.deriv]
  ring

end ClosingTemperatureOfTheStabilityWindow
